import Mathlib

/-!
# Frequency exponent of ac conductivity from overlapping-polaron tunnelling

Polarons tunnel between randomly placed pairs of sites, each pair relaxing independently with time τ = τ0 exp(2αR + W_H/kT). Here R is the pair distance, α the decay constant of the wave-function amplitude, and W_H = W0(1 − r0/R) the barrier for overlapping polarons. The ac conductivity σ at angular frequency ω is evaluated at the distance R_ω where ωτ = 1, which gives the exponent sf = d ln σ/d ln ω.

Ls = ln(1/(ωτ0)), ws = W0/(kT), rs = 2αr0, Ds = Ls − ws and Ss = √(Ds² + 4·ws·rs). xs and x are 2αR_ω; ys and y are W0r0/(kT·R_ω).

For the temperature dependence, q = rs/Ls, p = q(1 − q) and v = (x − rs)/Ls. The derivative of Ls(1 − sf) with respect to v at fixed Ls and rs is h/(v² + p)³, with h = −4v⁴ + 4qv³ − 6pv² − 4pqv + 6p².
-/

open Real

namespace FrequencyExponentOfAcConductivityFrom

/-- The exponent 1 − (4xs + 6ys)/(xs + ys)², written with the tunnelling distance, equals 1 − 5/Ss + Ds/Ss², in which the distance no longer appears. -/
theorem exponent_without_tunnelling_distance (Ls ws rs Ds Ss sf xs ys : ℝ) (hLs : 0 < Ls) (hws : 0 < ws) (hrs : 0 < rs) (hne : Ss ≠ 0)
    (hne1 : Ss ^ 2 ≠ 0) (hne2 : (xs + ys) ^ 2 ≠ 0) (eDs : Ds = Ls - ws)
    (eSs : Ss = √(Ds ^ 2 + 4 * ws * rs)) (esf : sf = 1 - 5 / Ss + Ds / Ss ^ 2)
    (exs : xs = (Ss + Ds) / 2) (eys : ys = (Ss - Ds) / 2) :
    1 - (4 * xs + 6 * ys) / (xs + ys) ^ 2 = sf := by
  subst eys exs esf eSs eDs
  grind

/-- At v = 1 − q, the infinite-temperature end of the range, the polynomial h equals 2(1 − q)²(3q − 2). -/
theorem slope_polynomial_at_high_temperature_end (q : ℝ) (hq : 0 < q) :
    (-4) * (1 - q) ^ 4 + 4 * q * (1 - q) ^ 3 - 6 * (q * (1 - q)) * (1 - q) ^ 2 - 4 * (q * (1 - q)) * q * (1 - q) + 6 * (q * (1 - q)) ^ 2 = 2 * (1 - q) ^ 2 * (3 * q - 2) := by
  ring

/-- The derivative of the exponent with respect to Ls = ln(1/(ωτ0)), at fixed ws and rs, is (Ss² + 5·Ss·Ds − 2·Ds²)/Ss⁴. -/
theorem deriv_exponent_wrt_log_inverse_frequency (Ls ws rs Ds Ss : ℝ) (hLs : 0 < Ls) (hws : 0 < ws) (hrs : 0 < rs)
    (hne : √((Ls - ws) ^ 2 + 4 * ws * rs) ≠ 0)
    (hne1 : (√((Ls - ws) ^ 2 + 4 * ws * rs)) ^ 2 ≠ 0) (hne2 : Ss ^ 4 ≠ 0)
    (eDs : Ds = Ls - ws) (eSs : Ss = √(Ds ^ 2 + 4 * ws * rs)) :
    deriv (fun Ls ↦ 1 - 5 / √((Ls - ws) ^ 2 + 4 * ws * rs) + (Ls - ws) / (√((Ls - ws) ^ 2 + 4 * ws * rs)) ^ 2) Ls = (Ss ^ 2 + 5 * Ss * Ds - 2 * Ds ^ 2) / Ss ^ 4 := by
  subst eSs eDs
  have hder : HasDerivAt (fun Ls ↦ 1 - 5 / √((Ls - ws) ^ 2 + 4 * ws * rs) + (Ls - ws) / (√((Ls - ws) ^ 2 + 4 * ws * rs)) ^ 2) _ Ls :=
    (((hasDerivAt_const _ 5).fun_div (((((hasDerivAt_id' _).sub_const ws).fun_pow 2).add_const (4 * ws * rs)).sqrt (by positivity)) hne).const_sub 1).fun_add (((hasDerivAt_id' _).sub_const ws).fun_div ((((((hasDerivAt_id' _).sub_const ws).fun_pow 2).add_const (4 * ws * rs)).sqrt (by positivity)).fun_pow 2) hne1)
  rw [hder.deriv]
  field_simp
  ring

/-- The derivative of the exponent with respect to ws = W0/(kT), at fixed Ls and rs, is ((5·Ss − 2·Ds)(2·rs − Ds) − Ss²)/Ss⁴. -/
theorem deriv_exponent_wrt_reduced_barrier (Ls ws rs Ds Ss : ℝ) (hLs : 0 < Ls) (hws : 0 < ws) (hrs : 0 < rs)
    (hne : √((Ls - ws) ^ 2 + 4 * ws * rs) ≠ 0)
    (hne1 : (√((Ls - ws) ^ 2 + 4 * ws * rs)) ^ 2 ≠ 0) (hne2 : Ss ^ 4 ≠ 0)
    (eDs : Ds = Ls - ws) (eSs : Ss = √(Ds ^ 2 + 4 * ws * rs)) :
    deriv (fun ws ↦ 1 - 5 / √((Ls - ws) ^ 2 + 4 * ws * rs) + (Ls - ws) / (√((Ls - ws) ^ 2 + 4 * ws * rs)) ^ 2) ws = ((5 * Ss - 2 * Ds) * (2 * rs - Ds) - Ss ^ 2) / Ss ^ 4 := by
  subst eSs eDs
  have hder : HasDerivAt (fun ws ↦ 1 - 5 / √((Ls - ws) ^ 2 + 4 * ws * rs) + (Ls - ws) / (√((Ls - ws) ^ 2 + 4 * ws * rs)) ^ 2) _ ws :=
    (((hasDerivAt_const _ 5).fun_div (((((hasDerivAt_id' _).const_sub Ls).fun_pow 2).fun_add (((hasDerivAt_id' _).const_mul 4).mul_const rs)).sqrt (by positivity)) hne).const_sub 1).fun_add (((hasDerivAt_id' _).const_sub Ls).fun_div ((((((hasDerivAt_id' _).const_sub Ls).fun_pow 2).fun_add (((hasDerivAt_id' _).const_mul 4).mul_const rs)).sqrt (by positivity)).fun_pow 2) hne1)
  rw [hder.deriv]
  field_simp
  ring

/-- The derivative of the exponent with respect to rs = 2αr0, at fixed Ls and ws, is 2·ws·(5·Ss − 2·Ds)/Ss⁴. -/
theorem deriv_exponent_wrt_reduced_polaron_radius (Ls ws rs Ds Ss : ℝ) (hLs : 0 < Ls) (hws : 0 < ws) (hrs : 0 < rs)
    (hne : √((Ls - ws) ^ 2 + 4 * ws * rs) ≠ 0)
    (hne1 : (√((Ls - ws) ^ 2 + 4 * ws * rs)) ^ 2 ≠ 0) (hne2 : Ss ^ 4 ≠ 0)
    (eDs : Ds = Ls - ws) (eSs : Ss = √(Ds ^ 2 + 4 * ws * rs)) :
    deriv (fun rs ↦ 1 - 5 / √((Ls - ws) ^ 2 + 4 * ws * rs) + (Ls - ws) / (√((Ls - ws) ^ 2 + 4 * ws * rs)) ^ 2) rs = 2 * ws * (5 * Ss - 2 * Ds) / Ss ^ 4 := by
  subst eSs eDs
  have hder : HasDerivAt (fun rs ↦ 1 - 5 / √((Ls - ws) ^ 2 + 4 * ws * rs) + (Ls - ws) / (√((Ls - ws) ^ 2 + 4 * ws * rs)) ^ 2) _ rs :=
    (((hasDerivAt_const _ 5).fun_div ((((hasDerivAt_id' _).const_mul (4 * ws)).const_add ((Ls - ws) ^ 2)).sqrt (by positivity)) hne).const_sub 1).fun_add ((hasDerivAt_const _ (Ls - ws)).fun_div (((((hasDerivAt_id' _).const_mul (4 * ws)).const_add ((Ls - ws) ^ 2)).sqrt (by positivity)).fun_pow 2) hne1)
  rw [hder.deriv]
  field_simp
  ring

/-- At equal R_ω, the exponent 1 − (4x + 6y)/(x + y)² for overlapping polarons exceeds the exponent 1 − 4/x for a distance-independent barrier by (2xy + 4y²)/(x(x + y)²). -/
theorem overlapping_minus_fixed_barrier_exponent (x y : ℝ) (hx : 0 < x) (hy : 0 < y) :
    4 / x - (4 * x + 6 * y) / (x + y) ^ 2 = (2 * x * y + 4 * y ^ 2) / (x * (x + y) ^ 2) := by
  field_simp
  ring

end FrequencyExponentOfAcConductivityFrom
